import Mathlib

/-!
# Mean-field model of anion disorder in a superionic crystal

A crystal has N mobile anions, N → ∞, each either ordered or disordered; x is the disordered fraction. Disordering one anion in an otherwise ordered crystal costs the energy En. Each pair of disordered anions, whatever their distance, lowers the energy by lam/N. A disordered anion has g states for each state of an ordered one. En, lam and g do not depend on temperature.

tau is the Boltzmann constant times the temperature, and tauc is its value at the midpoint temperature, where x = 1/2 satisfies the equilibrium condition: tauc = (En − lam/2)/log g, with log the natural logarithm. Fc is the free energy of disorder per anion at the fraction x, with En expressed as lam/2 + tauc · log g.
-/

open Real

namespace MeanFieldModelOfAnionDisorder

/-- The free energy per anion at the disordered fraction x minus that at the mirror fraction 1 − x equals (tauc − tau) · log g · (2x − 1). -/
theorem free_energy_sub_mirror_free_energy (lam tau tauc g x Fc : ℝ) (hlam : 0 < lam) (htau : 0 < tau) (htauc : 0 < tauc)
    (hg : 0 < g) (hx : 0 < x)
    (eFc : Fc = (lam / 2 + tauc * log g) * x - lam * x ^ 2 / 2 - tau * x * log g + tau * (x * log x + (1 - x) * log (1 - x))) :
    Fc - ((lam / 2 + tauc * log g) * (1 - x) - lam * (1 - x) ^ 2 / 2 - tau * (1 - x) * log g + tau * ((1 - x) * log (1 - x) + (1 - (1 - x)) * log (1 - (1 - x)))) = (tauc - tau) * log g * (2 * x - 1) := by
  subst eFc
  ring

/-- When the coupling lam has the value 4 · En/(2 + log g), four times the midpoint thermal energy (En − lam/2)/log g equals lam. -/
theorem four_midpoint_thermal_energy_eq_threshold_coupling (En g : ℝ) (hEn : 0 < En) (hg : 0 < g) (hne : log g ≠ 0) (hne1 : 2 + log g ≠ 0) :
    4 * (En - 4 * En / (2 + log g) / 2) / log g = 4 * En / (2 + log g) := by
  field_simp
  ring

end MeanFieldModelOfAnionDisorder
